import Mathlib

/-!
# Decomposition of Hydrogen Peroxide in a Buffered Alkaline Bath

In a uniform solution of constant volume, temperature and pH, peroxide is lost only through H₂O₂ + HO₂⁻ → H₂O + O₂ + OH⁻. Proton transfer keeps H₂O₂ and HO₂⁻ in equilibrium, and no peroxide is supplied.

The reaction rate r = kk·[H₂O₂][HO₂⁻] counts reaction events in moles per volume and time, with rate constant kk. Total peroxide is [H₂O₂] + [HO₂⁻]; Ct is its initial concentration, at time zero, and tt is the time. The fraction of total peroxide present as HO₂⁻ is s, and f = s(1 − s). The abbreviation A stands for 2·kk·Ct·tt.
-/

open Real

namespace DecompositionOfHydrogenPeroxideInA

/-- The rate r at which the decomposition releases OH⁻, minus the rate (1 − 2s)r at which proton transfer consumes it, equals 2sr. -/
theorem hydroxide_release_minus_consumption (r s : ℝ) (hr : 0 < r) (hs : 0 < s) :
    r - (1 - 2 * s) * r = 2 * s * r := by
  ring

/-- The total peroxide concentration Ct/(1 + 2·kk·f·Ct·tt) has a time derivative equal to −2·kk·f times its own square. -/
theorem total_peroxide_satisfies_second_order_rate_law (Ct f kk tt : ℝ) (hCt : 0 < Ct) (hf : 0 < f) (hkk : 0 < kk) (htt : 0 < tt) :
    deriv (fun tt ↦ Ct / (1 + 2 * kk * f * Ct * tt)) tt = (-2) * kk * f * (Ct / (1 + 2 * kk * f * Ct * tt)) ^ 2 := by
  have hder : HasDerivAt (fun tt ↦ Ct / (1 + 2 * kk * f * Ct * tt)) _ tt :=
    (hasDerivAt_const _ Ct).fun_div (((hasDerivAt_id' _).const_mul (2 * kk * f * Ct)).const_add 1) (by positivity)
  rw [hder.deriv]
  field_simp
  ring

/-- The loss rate of total peroxide divided by 2·kk·Ct², which is f/(1 + A·f)², has the derivative (1 − A·f)/(1 + A·f)³ with respect to f at constant A. -/
theorem deriv_scaled_loss_rate_wrt_f (f A : ℝ) (hf : 0 < f) (hA : 0 < A) :
    deriv (fun f ↦ f / (1 + A * f) ^ 2) f = (1 - A * f) / (1 + A * f) ^ 3 := by
  have hder : HasDerivAt (fun f ↦ f / (1 + A * f) ^ 2) _ f :=
    (hasDerivAt_id' _).fun_div ((((hasDerivAt_id' _).const_mul A).const_add 1).fun_pow 2) (by positivity)
  rw [hder.deriv]
  field_simp
  ring

end DecompositionOfHydrogenPeroxideInA
